import Mathlib

/-!
# Energy spread of a compressed electron beam after collisional relaxation

An electron beam leaves a cathode at temperature T_c, is accelerated, and is compressed C-fold in radius without collisions. Collisions then share the conserved random kinetic energy equally among three directions, so the transverse and axial temperatures T⊥ and T∥ relax to T_f = (2T⊥ + T∥)/3. For Newtonian motion with small random velocities, the final energy variance is taken as 2U·kT_f, with kT∥ = q·b²/(2U) before the collisions.

Here k is Boltzmann's constant, U the energy gained in acceleration, b = kT_c, P = kT⊥ before the collisions, and q = 1 + (C² − 1)². M is the electron mass, v the mean beam velocity, and u an electron's random axial velocity. In the relativistic case, w is the mean laboratory momentum and p an electron's axial momentum in the beam frame, both in units of Mc, with c the speed of light.
-/

open Real

namespace EnergySpreadOfACompressedElectron

/-- The derivative of the Newtonian axial kinetic energy M(v + u)²/2 with respect to the random axial velocity u, at u = 0, is the mean momentum Mv. -/
theorem axial_kinetic_energy_slope_eq_mean_momentum (v M : ℝ) (hv : 0 < v) (hM : 0 < M) :
    deriv (fun u ↦ M * (v + u) ^ 2 / 2) 0 = M * v := by
  have hder : HasDerivAt (fun u ↦ M * (v + u) ^ 2 / 2) _ 0 :=
    ((((hasDerivAt_id' _).const_add v).fun_pow 2).const_mul M).div_const 2
  rw [hder.deriv]
  ring

/-- With kT∥ = q·b²/(2U) inserted, the final energy variance 2U(2P + kT∥)/3 equals (4UP + q·b²)/3. The acceleration energy U cancels from the axial contribution and remains in the transverse one. -/
theorem relaxed_energy_variance_eq_transverse_plus_cathode_term (b q U P : ℝ) (hb : 0 < b) (hq : 0 < q) (hU : 0 < U) (hP : 0 < P) :
    2 * U * (2 * P + q * b ^ 2 / (2 * U)) / 3 = (4 * U * P + q * b ^ 2) / 3 := by
  field_simp
  ring

/-- In units of Mc², the Lorentz-boosted laboratory energy of an electron moving along the axis is γ(√(1 + p²) + βp), with γ = √(1 + w²) and β = w/γ. Its derivative with respect to the beam-frame momentum p, at p = 0, is the mean laboratory momentum w. -/
theorem boosted_energy_slope_eq_mean_momentum (w : ℝ) (hw : 0 < w) :
    deriv (fun p ↦ √(1 + w ^ 2) * (√(1 + p ^ 2) + w * p / √(1 + w ^ 2))) 0 = w := by
  have hder : HasDerivAt (fun p ↦ √(1 + w ^ 2) * (√(1 + p ^ 2) + w * p / √(1 + w ^ 2))) _ 0 :=
    (((((hasDerivAt_id' _).fun_pow 2).const_add 1).sqrt (by positivity)).fun_add (((hasDerivAt_id' _).const_mul w).div_const (√(1 + w ^ 2)))).const_mul (√(1 + w ^ 2))
  rw [hder.deriv]
  field_simp
  ring

end EnergySpreadOfACompressedElectron
